import Mathlib

/-!
# HF depletion around an oxide post: flux at the wall

A SiO₂ post, centred under a circular plate of radius b, is etched sideways by HF vapour. HF has density n (n₀ at the rim) and diffusion coefficient D, and is consumed at the rate kn per unit wall area. The quasi-steady deficit u = 1 − n/n₀ obeys Laplace's equation, with u = 0 at the rim and −∂u/∂ν = (k/D)(1 − u) at the wall, ν pointing into the gas.

For a square post, the exterior of the unit circle is mapped conformally onto the square's exterior, with length scale c. There x and th are polar coordinates in the circle's plane (wall at x = 1), and bb is b/c.

For a round post, x is the distance from the axis, aa the current post radius, bb the plate radius b, and kk the ratio k/D.
-/

open Real

namespace HfDepletionAroundAnOxidePost

/-- For positive th and bb, the sum of the logarithmic term ln(bb/x) and the first fourfold harmonic x⁻⁴ cos(4·th)/4 has negative radial derivative 1 + cos(4·th) at the mapped wall x = 1. -/
theorem wall_flux_of_log_term_and_fourfold_harmonic (th bb : ℝ) (hth : 0 < th) (hbb : 0 < bb) :
    -deriv (fun x ↦ log (bb / x) + 1 / x ^ 4 * cos (4 * th) / 4) 1 = 1 + cos (4 * th) := by
  have hder : HasDerivAt (fun x ↦ log (bb / x) + 1 / x ^ 4 * cos (4 * th) / 4) _ 1 :=
    (((hasDerivAt_const _ bb).fun_div (hasDerivAt_id' _) (by positivity)).log (by positivity)).fun_add ((((hasDerivAt_const _ 1).fun_div ((hasDerivAt_id' _).fun_pow 4) (by positivity)).mul_const (cos (4 * th))).div_const 4)
  rw [hder.deriv]
  field_simp
  ring

/-- For a round post, the deficit u(x) = kk·aa·ln(bb/x)/(1 + kk·aa·ln(bb/aa)) satisfies the wall condition −u′(aa) = kk·(1 − u(aa)), provided aa, bb and kk are positive and the denominator is nonzero. -/
theorem round_post_deficit_satisfies_wall_condition (aa bb kk : ℝ) (haa : 0 < aa) (hbb : 0 < bb) (hkk : 0 < kk)
    (hne : 1 + kk * aa * log (bb / aa) ≠ 0) :
    -deriv (fun x ↦ kk * aa * log (bb / x) / (1 + kk * aa * log (bb / aa))) aa = kk * (1 - kk * aa * log (bb / aa) / (1 + kk * aa * log (bb / aa))) := by
  have hder : HasDerivAt (fun x ↦ kk * aa * log (bb / x) / (1 + kk * aa * log (bb / aa))) _ aa :=
    ((((hasDerivAt_const _ bb).fun_div (hasDerivAt_id' _) (by positivity)).log (by positivity)).const_mul (kk * aa)).div_const (1 + kk * aa * log (bb / aa))
  rw [hder.deriv]
  field_simp
  ring

end HfDepletionAroundAnOxidePost
